# Orbital-summed exchange in terms of spin densities and particle number

## Operators of a correlated shell

Let $c^*_{as}$ create and $c_{as}$ annihilate an electron in orbital $a$ with spin label $s$, with finitely many orthonormal orbitals and $n$ spin labels. For electrons $n=2$, with 0 for up and 1 for down. Define

$$S_{st}=\sum_a c^*_{as}c_{at},\qquad N=\sum_s S_{ss},\qquad X=\sum_{a,b,s,t}c^*_{as}c^*_{bt}c_{bs}c_{at}.$$

Here $S_{st}$ is a spin density summed over the shell, not a function of position. The sum $X$ includes $a=b$.

The physical question is how the exchange energy of a shell depends on its total occupation and spin. A simple model keeps only direct and exchange terms, with one Coulomb parameter $U$ and one exchange parameter $J$. Its interaction is $\tfrac U2 D-\tfrac J2 X$, where $D=\sum c^*_{as}c^*_{bt}c_{bt}c_{as}$ is the direct term. Both sums include $a=b$, so two electrons in the same orbital repel with energy $U+J$. The model drops pair hopping and the other Coulomb terms, and it replaces orbital-dependent integrals by one $U$ and one $J$; the algebra below does not justify these approximations.

## Reordering and summing

The claim is $X=\sum_{s,t}S_{st}S_{ts}-nN$, hence $-2N$ at the end for electrons. It uses two relations: annihilators anticommute, and $c_{as}c^*_{bt}+c^*_{bt}c_{as}=\delta_{ab}\delta_{st}$. For any spin labels,

$$\begin{aligned}
c^*_{as}c^*_{bt}c_{bu}c_{av}&=-c^*_{as}c^*_{bt}c_{av}c_{bu}\\
&=-c^*_{as}(\delta_{ab}\delta_{vt}-c_{av}c^*_{bt})c_{bu}\\
&=c^*_{as}c_{av}c^*_{bt}c_{bu}-\delta_{ab}\delta_{vt}c^*_{as}c_{bu}.
\end{aligned}$$

Summing over $a,b$ gives $S_{sv}S_{tu}-\delta_{vt}S_{su}$. Three choices of labels follow:

- Exchange, $u=s$ and $v=t$: the result is $S_{st}S_{ts}-S_{ss}$. Summing over $s,t$ counts each $S_{ss}$ $n$ times, which proves the claim.
- Direct, $u=t$ and $v=s$: the sum over spins is $D=N^2-N=N(N-1)$.
- Parallel spins, all labels $s$: the result is $N_s(N_s-1)$, with $N_s=S_{ss}$.

For two spins, take $\hbar=1$ and

$$S_x=\tfrac12(S_{01}+S_{10}),\quad S_y=-\tfrac i2(S_{01}-S_{10}),\quad S_z=\tfrac12(S_{00}-S_{11}).$$

Then $2(S_x^2+S_y^2)=S_{01}S_{10}+S_{10}S_{01}$ and $\tfrac12N^2+2S_z^2=S_{00}^2+S_{11}^2$, so

$$X=\tfrac12N^2+2\,\mathbf S\cdot\mathbf S-2N.$$

## Exchange in a high-spin $d^6$ shell

Take five up electrons and one down electron in a $d$ shell, a determinant with total spin 2. Then $N=6$, $\mathbf S\cdot\mathbf S=6$ and $X=18+12-12=18$, so the exchange energy is $-9J$. The fully-localised-limit (FLL) double-counting term of density functional theory with a Hubbard correction, evaluated with the same values of $U$ and $J$ as in the model above, is $\tfrac U2N(N-1)-\tfrac J2\sum_sN_s(N_s-1)=15U-10J$. It keeps only parallel-spin exchange; the remaining $+J$ comes from the doubly occupied orbital.

## The anticommutation relations in Lean

The types `α` and `σ` hold the orbital and spin labels, and `R` is any ring.

```lean
import Mathlib

open CliffordAlgebra

namespace FLLExchange

noncomputable section

variable {α σ R : Type*} [DecidableEq α] [DecidableEq σ]
```

In the next structure `cd` stands for $c^*$. Anticommutation of the creators is not assumed, nor is `cd` required to be the adjoint of `c`.

```lean
/-- Fermionic modes labelled by orbital and spin: the annihilators `c` anticommute with each
other, and the anticommutator of `c a s` with the creator `cd b t` is one for equal modes and
zero otherwise. -/
structure IsFermionic [Ring R] (cd c : α → σ → R) : Prop where
  annihilators : ∀ a s b t, c a s * c b t + c b t * c a s = 0
  mixed : ∀ a s b t, c a s * cd b t + cd b t * c a s = if a = b ∧ s = t then 1 else 0
```

The three definitions are $S_{st}$, $N$ and $X$.

```lean
/-- The spin density operator `S_st`, the sum over orbitals of `c*_as c_at`. -/
def spinDensity [Fintype α] [Ring R] (cd c : α → σ → R) (s t : σ) : R :=
  ∑ a, cd a s * c a t

/-- The total particle number, the sum of `S_ss` over the spin labels. -/
def number [Fintype α] [Fintype σ] [Ring R] (cd c : α → σ → R) : R :=
  ∑ s, spinDensity cd c s s

/-- The exchange operator, the sum of `c*_as c*_bt c_bs c_at` over all orbitals and spins. -/
def exchange [Fintype α] [Fintype σ] [Ring R] (cd c : α → σ → R) : R :=
  ∑ s, ∑ t, ∑ a, ∑ b, cd a s * cd b t * c b s * c a t
```

## From one product to the exchange identity

In `reorder`, `h1` swaps the annihilators and `h2` moves one past a creator, as in the derivation.

```lean
/-- For fermionic modes, a normal-ordered quartic product is a product of two one-body terms
minus a contraction. -/
theorem IsFermionic.reorder [Ring R] {cd c : α → σ → R} (h : IsFermionic cd c)
    (a b : α) (s t u v : σ) :
    cd a s * cd b t * c b u * c a v =
      cd a s * c a v * (cd b t * c b u) -
        if a = b ∧ v = t then cd a s * c b u else 0 := by
  obtain ⟨δ, hδ⟩ : ∃ δ : R, δ = if a = b ∧ v = t then 1 else 0 := ⟨_, rfl⟩
  have h1 : c b u * c a v = -(c a v * c b u) :=
    eq_neg_of_add_eq_zero_left (h.annihilators b u a v)
  have h2 : cd b t * c a v = δ - c a v * cd b t := by
    apply eq_sub_of_add_eq
    rw [add_comm, hδ]
    exact h.mixed a v b t
  -- move the last annihilator to the left, past one annihilator and one creator
  calc cd a s * cd b t * c b u * c a v
      = cd a s * cd b t * (c b u * c a v) := by rw [mul_assoc]
    _ = -(cd a s * (cd b t * c a v) * c b u) := by rw [h1]; noncomm_ring
    _ = cd a s * c a v * (cd b t * c b u) - cd a s * δ * c b u := by
        rw [h2]; noncomm_ring
    _ = _ := by rw [hδ]; split_ifs <;> simp
```

The device to look at here is `noncomm_ring`. It expands and regroups products while preserving the order of the factors, but knows nothing of anticommutation; the relations enter through `rw`. The Kronecker delta is first named `δ`, so that the tactic sees a single ring element instead of an `if`. Only at the end does `split_ifs` set it to one or zero.

For the orbital sum, `Finset.sum_mul_sum` expands the product of two densities into a double sum, and the case split on `v = t` settles the contraction.

```lean
/-- For fermionic modes, the orbital sum of `c*_as c*_bt c_bu c_av` is `S_sv S_tu`, minus
`S_su` when `v = t`. -/
theorem IsFermionic.orbital_sum [Fintype α] [Ring R] {cd c : α → σ → R}
    (h : IsFermionic cd c) (s t u v : σ) :
    ∑ a, ∑ b, cd a s * cd b t * c b u * c a v =
      spinDensity cd c s v * spinDensity cd c t u -
        if v = t then spinDensity cd c s u else 0 := by
  simp only [h.reorder, Finset.sum_sub_distrib]
  unfold spinDensity
  rw [Finset.sum_mul_sum]
  congr 1
  by_cases hv : v = t <;> simp [hv]
```

With its spin labels free, this lemma serves as a rewrite rule for exchange, direct and parallel-spin terms alike.

```lean
/-- For fermionic modes with any finite number of spin labels, the exchange operator is the sum
of `S_st S_ts` minus the number of spin labels times the particle number. -/
theorem IsFermionic.exchange_eq [Fintype α] [Fintype σ] [Ring R] {cd c : α → σ → R}
    (h : IsFermionic cd c) :
    exchange cd c = ∑ s, ∑ t, spinDensity cd c s t * spinDensity cd c t s -
      (Fintype.card σ : R) * number cd c := by
  simp only [exchange, number, h.orbital_sum, if_true, Finset.sum_sub_distrib,
    Finset.sum_const, Finset.card_univ, nsmul_eq_mul, Finset.mul_sum]

/-- For fermionic modes with two spin labels, the exchange operator is the sum of `S_st S_ts`
minus twice the particle number. -/
theorem IsFermionic.exchange_two_spins [Fintype α] [Ring R] {cd c : α → Fin 2 → R}
    (h : IsFermionic cd c) :
    exchange cd c = ∑ s, ∑ t, spinDensity cd c s t * spinDensity cd c t s -
      2 * number cd c := by
  rw [h.exchange_eq, Fintype.card_fin, Nat.cast_ofNat]

/-- For fermionic modes, the direct operator, the sum of `c*_as c*_bt c_bt c_as`, is
`N (N - 1)`. -/
theorem IsFermionic.direct_eq [Fintype α] [Fintype σ] [Ring R] {cd c : α → σ → R}
    (h : IsFermionic cd c) :
    ∑ s, ∑ t, ∑ a, ∑ b, cd a s * cd b t * c b t * c a s =
      number cd c * (number cd c - 1) := by
  simp only [h.orbital_sum, Finset.sum_sub_distrib]
  rw [mul_sub, mul_one]
  unfold number
  rw [Finset.sum_mul_sum]
  congr 1
  simp

/-- For fermionic modes, the part of the exchange operator with both spins equal to `s` is
`N_s (N_s - 1)`, where `N_s = S_ss`. -/
theorem IsFermionic.parallel_spin_eq [Fintype α] [Ring R] {cd c : α → σ → R}
    (h : IsFermionic cd c) (s : σ) :
    ∑ a, ∑ b, cd a s * cd b s * c b s * c a s =
      spinDensity cd c s s * (spinDensity cd c s s - 1) := by
  rw [h.orbital_sum, if_pos rfl, mul_sub, mul_one]
```

## Total spin

Complex coefficients require `R` to be an algebra over $\mathbb C$.

```lean
section Spin

variable [Fintype α] [Ring R] [Algebra ℂ R]

/-- The x component of the total spin, with label 0 for spin up and 1 for spin down. -/
def spinX (cd c : α → Fin 2 → R) : R :=
  (1 / 2 : ℂ) • (spinDensity cd c 0 1 + spinDensity cd c 1 0)

/-- The y component of the total spin. -/
def spinY (cd c : α → Fin 2 → R) : R :=
  (-(Complex.I / 2)) • (spinDensity cd c 0 1 - spinDensity cd c 1 0)

/-- The z component of the total spin. -/
def spinZ (cd c : α → Fin 2 → R) : R :=
  (1 / 2 : ℂ) • (spinDensity cd c 0 0 - spinDensity cd c 1 1)
```

After the four densities are replaced by letters, `hI` supplies the square of $-i/2$, the products are expanded in order, and `module` compares their coefficients.

```lean
/-- For fermionic modes with two spin labels in a complex algebra, the exchange operator is
`N² / 2 + 2 S·S - 2 N`, with `S` the total spin. -/
theorem IsFermionic.exchange_total_spin {cd c : α → Fin 2 → R} (h : IsFermionic cd c) :
    exchange cd c = (1 / 2 : ℂ) • (number cd c * number cd c) +
      (2 : ℂ) • (spinX cd c * spinX cd c + spinY cd c * spinY cd c +
        spinZ cd c * spinZ cd c) - 2 * number cd c := by
  rw [h.exchange_two_spins]
  congr 1
  have hI : (-(Complex.I / 2)) * (-(Complex.I / 2)) = -(1 / 4 : ℂ) := by
    linear_combination (1 / 4 : ℂ) * Complex.I_mul_I
  simp only [number, spinX, spinY, spinZ, Fin.sum_univ_two]
  -- the rest is an identity between the four spin densities
  generalize spinDensity cd c 0 0 = A
  generalize spinDensity cd c 0 1 = B
  generalize spinDensity cd c 1 0 = C
  generalize spinDensity cd c 1 1 = D
  simp only [smul_mul_smul_comm, hI, mul_add, add_mul, mul_sub, sub_mul]
  module

end Spin
```

## Fock space satisfies the relations

The exterior algebra, built as the Clifford algebra of the zero quadratic form, provides a concrete example. Creation multiplies by a mode vector; annihilation contracts with its coordinate.

```lean
/-- Creation on Fock space, the exterior algebra over the modes: left multiplication by the
mode vector. -/
def fockCreate (a : α) (s : σ) :
    Module.End ℂ (CliffordAlgebra (0 : QuadraticForm ℂ (α × σ → ℂ))) :=
  LinearMap.mulLeft ℂ (ι (0 : QuadraticForm ℂ (α × σ → ℂ)) (Pi.single (a, s) 1))

omit [DecidableEq α] [DecidableEq σ] in
/-- Annihilation on Fock space: contraction with the coordinate of the mode. -/
def fockAnnihilate (a : α) (s : σ) :
    Module.End ℂ (CliffordAlgebra (0 : QuadraticForm ℂ (α × σ → ℂ))) :=
  contractLeft (Q := (0 : QuadraticForm ℂ (α × σ → ℂ))) (LinearMap.proj (a, s))
```

Contractions anticommute, which gives the first relation. The second is the product rule for contraction, whose sign change cancels the reordered term and leaves the delta.

```lean
/-- Creation and annihilation on Fock space are fermionic modes, for any orbitals and spins. -/
theorem isFermionic_witness :
    IsFermionic (fockCreate (α := α) (σ := σ)) fockAnnihilate where
  annihilators a s b t := by
    refine LinearMap.ext fun x => ?_
    simp only [fockAnnihilate, LinearMap.add_apply, Module.End.mul_apply,
      LinearMap.zero_apply]
    rw [contractLeft_comm, neg_add_cancel]
  mixed a s b t := by
    refine LinearMap.ext fun x => ?_
    simp only [fockAnnihilate, fockCreate, LinearMap.add_apply, Module.End.mul_apply,
      LinearMap.mulLeft_apply]
    -- contraction is an antiderivation
    rw [contractLeft_ι_mul, sub_add_cancel]
    by_cases h : a = b ∧ s = t
    · obtain ⟨rfl, rfl⟩ := h
      simp
    · have h' : (a, s) ≠ (b, t) := fun e => h (Prod.mk.inj e)
      rw [if_neg h, LinearMap.proj_apply, Pi.single_eq_of_ne h', zero_smul,
        LinearMap.zero_apply]

end

end FLLExchange
```

```lean
#print axioms FLLExchange.IsFermionic.direct_eq
#print axioms FLLExchange.IsFermionic.parallel_spin_eq
#print axioms FLLExchange.IsFermionic.exchange_total_spin
```

```
'FLLExchange.IsFermionic.direct_eq' depends on axioms: [propext, Classical.choice, Quot.sound]
'FLLExchange.IsFermionic.parallel_spin_eq' depends on axioms: [propext, Classical.choice, Quot.sound]
'FLLExchange.IsFermionic.exchange_total_spin' depends on axioms: [propext, Classical.choice, Quot.sound]
```
